import Mathlib

/-!
# Steady vacancy excess in a silicon wafer with defect injection at its faces

A silicon wafer is held at uniform temperature. Vacancies and self-interstitials have equilibrium concentrations cv and ci, and fast recombination keeps the product of their concentrations at cv·ci. In the uniform steady state the interstitial concentration is y·ci and the vacancy concentration is cv/y, where y > 0 is the interstitial saturation ratio. The vacancy excess is then cv/y − y·ci; inert faces give y = 1 and the excess cv − ci.

Each face absorbs or emits vacancies and interstitials in proportion to their departure from equilibrium, with positive velocities kv and ki. A surface reaction may also inject defects; g denotes the interstitial minus the vacancy injection rate per unit area. Zero net flux of the excess in the steady state gives g = ki·ci·(y − 1) + kv·cv·(1 − 1/y).
-/

open Real

namespace SteadyVacancyExcessInASilicon

/-- The vacancy excess for inert faces minus the steady excess at saturation ratio y equals g/k̄. Here g = ki·ci·(y − 1) + kv·cv·(1 − 1/y) is the net injection rate and k̄ = (ki·ci + kv·cv/y)/(ci + cv/y) is a weighted mean of the two surface velocities. -/
theorem excess_deficit_eq_injection_rate_div_mean_velocity (cv ci kv ki y : ℝ) (hcv : 0 < cv) (hci : 0 < ci) (hkv : 0 < kv) (hki : 0 < ki)
    (hy : 0 < y) :
    cv - ci - (cv / y - y * ci) = (ki * ci * (y - 1) + kv * cv * (1 - 1 / y)) * (ci + cv / y) / (ki * ci + kv * cv / y) := by
  field_simp
  ring

/-- At y = 1, the derivative of the vacancy excess cv/y − y·ci with respect to the interstitial saturation ratio y is −(cv + ci), minus the sum of the two equilibrium concentrations. -/
theorem deriv_excess_wrt_saturation_ratio_at_equilibrium (cv ci : ℝ) (hcv : 0 < cv) (hci : 0 < ci) :
    deriv (fun y ↦ cv / y - y * ci) 1 = -(cv + ci) := by
  have hder : HasDerivAt (fun y ↦ cv / y - y * ci) _ 1 :=
    ((hasDerivAt_const _ cv).fun_div (hasDerivAt_id' _) (by positivity)).fun_sub ((hasDerivAt_id' _).mul_const ci)
  rw [hder.deriv]
  ring

end SteadyVacancyExcessInASilicon
